import Mathlib

/-!
# Level spacing and the outer-charge factor of an alkali doublet splitting

One electron with orbital quantum number l ≥ 1 moves in the fixed central potential of a nucleus and closed shells, in atomic units. It sees a charge Zᵢ near the nucleus and the outer charge Zq beyond the core. Its energy is E = −Zq²/(2·ns²), where ns = n − δ is the effective quantum number, n the principal quantum number and δ the quantum defect, assumed constant along a series. Bs = −E is the binding energy, so ns = Zq/√(2·Bs). Zq, ns and Bs are positive.

For an orbit that penetrates the core, first-order perturbation theory with WKB matching gives Landé's approximate spin–orbit splitting ΔE = [α²Zᵢ²/(2l(l+1))]·Zq²/ns³, with α the fine-structure constant. The factor Zq²/ns³ equals 2π divided by the radial period. These formulas are taken as given; the theorems are a calculus step and an algebra step concerning this factor.
-/

open Real

namespace LevelSpacingAndTheOuterCharge

/-- At fixed outer charge Zq, the derivative of the level energy −Zq²/(2·ns²) with respect to the effective quantum number ns is Zq²/ns³. -/
theorem level_energy_deriv_wrt_effective_quantum_number (Zq ns : ℝ) (hZq : 0 < Zq) (hns : 0 < ns) :
    deriv (fun ns ↦ (-Zq ^ 2) / (2 * ns ^ 2)) ns = Zq ^ 2 / ns ^ 3 := by
  have hder : HasDerivAt (fun ns ↦ (-Zq ^ 2) / (2 * ns ^ 2)) _ ns :=
    (hasDerivAt_const _ (-Zq ^ 2)).fun_div (((hasDerivAt_id' _).fun_pow 2).const_mul 2) (by positivity)
  rw [hder.deriv]
  field_simp
  ring

/-- With the effective quantum number written as ns = Zq/√(2·Bs), the factor Zq²/ns³ equals (√(2·Bs))³/Zq. At fixed binding energy Bs it is thus inversely proportional to the outer charge Zq. -/
theorem outer_charge_factor_in_terms_of_binding_energy (Zq Bs : ℝ) (hZq : 0 < Zq) (hBs : 0 < Bs) :
    Zq ^ 2 / (Zq / √(2 * Bs)) ^ 3 = (√(2 * Bs)) ^ 3 / Zq := by
  field_simp

end LevelSpacingAndTheOuterCharge
